import Mathlib

/-!
# Strong-collision unimolecular decomposition: the Lindemann curve and the dependence on collision rate

A molecule dilute in a carrier gas, such as trimethylindium in H₂, decomposes at an energy-dependent rate that vanishes below a threshold. Collisions occur at an energy-independent rate ws, and each draws a new internal energy from the Boltzmann distribution.

ks is the reaction rate of one level above threshold, kms the Boltzmann mean of ks over those levels, and Fs the Boltzmann fraction above threshold. The high-pressure rate coefficient is kis = Fs·kms; the low-pressure one is ws·Fs. All these quantities are positive.

In steady state, a level's population relative to its Boltzmann value is z = ws/(ks + ws), and its fractional depletion is y = ks/(ks + ws). The first-order rate coefficient is Fs times the Boltzmann mean above threshold of h(ks) = ws·ks/(ks + ws), a level's effective rate. Derivatives are with respect to ws at fixed ks.
-/

open Real

namespace StrongCollisionUnimolecularDecompositionTheLindemann

/-- Fs times the effective rate h at the mean reaction rate kis/Fs equals the Lindemann expression: the product of the high-pressure limit kis and the low-pressure limit ws·Fs, divided by their sum. -/
theorem effective_rate_at_mean_gives_lindemann_form (ws Fs kis : ℝ) (hws : 0 < ws) (hFs : 0 < Fs) (hkis : 0 < kis) :
    Fs * ws * (kis / Fs) / (kis / Fs + ws) = kis * ws * Fs / (kis + ws * Fs) := by
  field_simp

/-- The effective rate h(ks) equals h(kms) plus the linear term ws²(ks − kms)/(kms + ws)², minus the remainder ws²(ks − kms)²/((kms + ws)²(ks + ws)). -/
theorem effective_rate_exact_expansion_about_mean (ks kms ws : ℝ) (hks : 0 < ks) (hkms : 0 < kms) (hws : 0 < ws) :
    ws * ks / (ks + ws) = ws * kms / (kms + ws) + ws ^ 2 * (ks - kms) / (kms + ws) ^ 2 - ws ^ 2 * (ks - kms) ^ 2 / ((kms + ws) ^ 2 * (ks + ws)) := by
  field_simp
  ring

/-- The derivative of a level's effective rate h with respect to the collision rate ws is y², the square of its fractional depletion. -/
theorem effective_rate_deriv_eq_depletion_squared (ks ws : ℝ) (hks : 0 < ks) (hws : 0 < ws) :
    deriv (fun ws ↦ ws * ks / (ks + ws)) ws = (ks / (ks + ws)) ^ 2 := by
  have hder : HasDerivAt (fun ws ↦ ws * ks / (ks + ws)) _ ws :=
    ((hasDerivAt_id' _).mul_const ks).fun_div ((hasDerivAt_id' _).const_add ks) (by positivity)
  rw [hder.deriv]
  field_simp
  ring

/-- The collision rate ws times the derivative of a level's relative population z with respect to ws equals z(1 − z). -/
theorem collision_rate_mul_population_deriv_eq_population_mul_depletion (ks ws : ℝ) (hks : 0 < ks) (hws : 0 < ws) :
    ws * deriv (fun ws ↦ ws / (ks + ws)) ws = ws / (ks + ws) * (1 - ws / (ks + ws)) := by
  have hder : HasDerivAt (fun ws ↦ ws / (ks + ws)) _ ws :=
    (hasDerivAt_id' _).fun_div ((hasDerivAt_id' _).const_add ks) (by positivity)
  rw [hder.deriv]
  field_simp

end StrongCollisionUnimolecularDecompositionTheLindemann
